import Mathlib

/-!
# Surface fields and back-gate influence in a fully depleted silicon film

A uniformly doped p-type silicon film lies between a front and a back oxide, each with a gate. It is fully depleted, without mobile carriers or interface sheet charge. L is the film thickness, X the distance from the front surface, ee the film's permittivity, and b the acceptor charge density (magnitude) divided by ee. P1 and P2 are the front and back surface potentials. The potential in the film is P1 − ((P1 − P2)/L + b·L/2)·X + b·X²/2.

For the front (i = 1) and back (i = 2), Ri is ee/L divided by the oxide capacitance per area Ci. Ai is the gate voltage minus the flat-band voltage minus ee·b·L/(2·Ci). The front surface potential is then ((1 + R2)·A1 + R1·A2)/(1 + R1 + R2). W is the width of a depletion region at the front surface.
-/

open Real

namespace SurfaceFieldsAndBackGateInfluence

/-- The parabolic potential of the fully depleted film takes the value P2 at the back surface, X = L. -/
theorem potential_at_back_surface (L b P1 P2 : ℝ) (hL : 0 < L) (hb : 0 < b) (hP1 : 0 < P1) (hP2 : 0 < P2) :
    P1 - ((P1 - P2) / L + b * L / 2) * L + b * L ^ 2 / 2 = P2 := by
  field_simp
  ring

/-- For the parabolic potential, the permittivity times the front surface field, counted positive into the film, is ee/L·(P1 − P2) + ee·b·L/2. -/
theorem permittivity_mul_front_surface_field (L b P1 P2 ee : ℝ) (hL : 0 < L) (hb : 0 < b) (hP1 : 0 < P1) (hP2 : 0 < P2) (hee : 0 < ee) :
    (-ee) * deriv (fun X ↦ P1 - ((P1 - P2) / L + b * L / 2) * X + b * X ^ 2 / 2) 0 = ee / L * (P1 - P2) + ee * b * L / 2 := by
  have hder : HasDerivAt (fun X ↦ P1 - ((P1 - P2) / L + b * L / 2) * X + b * X ^ 2 / 2) _ 0 :=
    (((hasDerivAt_id' _).const_mul ((P1 - P2) / L + b * L / 2)).const_sub P1).fun_add ((((hasDerivAt_id' _).fun_pow 2).const_mul b).div_const 2)
  rw [hder.deriv]
  ring

/-- For the parabolic potential, the permittivity times the back surface field, counted positive into the film, is ee/L·(P2 − P1) + ee·b·L/2. -/
theorem permittivity_mul_back_surface_field (L b P1 P2 ee : ℝ) (hL : 0 < L) (hb : 0 < b) (hP1 : 0 < P1) (hP2 : 0 < P2) (hee : 0 < ee) :
    ee * deriv (fun X ↦ P1 - ((P1 - P2) / L + b * L / 2) * X + b * X ^ 2 / 2) L = ee / L * (P2 - P1) + ee * b * L / 2 := by
  have hder : HasDerivAt (fun X ↦ P1 - ((P1 - P2) / L + b * L / 2) * X + b * X ^ 2 / 2) _ L :=
    (((hasDerivAt_id' _).const_mul ((P1 - P2) / L + b * L / 2)).const_sub P1).fun_add ((((hasDerivAt_id' _).fun_pow 2).const_mul b).div_const 2)
  rw [hder.deriv]
  ring

/-- The derivative of the front surface potential with respect to the back-gate term A2, at fixed A1, is R1/(1 + R1 + R2). -/
theorem deriv_front_surface_potential_wrt_back_gate_term (R1 R2 A1 A2 : ℝ) (hR1 : 0 < R1) (hR2 : 0 < R2) (hA1 : 0 < A1) (hA2 : 0 < A2) :
    deriv (fun A2 ↦ ((1 + R2) * A1 + R1 * A2) / (1 + R1 + R2)) A2 = R1 / (1 + R1 + R2) := by
  have hder : HasDerivAt (fun A2 ↦ ((1 + R2) * A1 + R1 * A2) / (1 + R1 + R2)) _ A2 :=
    (((hasDerivAt_id' _).const_mul R1).const_add ((1 + R2) * A1)).div_const (1 + R1 + R2)
  rw [hder.deriv]
  ring

/-- If the surface potentials are b·W²/2 at the front and b·(L − W)²/2 at the back, as for depletion regions of widths W and L − W that just meet, the expression for the permittivity times the front surface field equals ee·b·W. This is the magnitude of the acceptor charge per area in the front region. -/
theorem front_field_expression_when_depletion_regions_meet (L b ee W : ℝ) (hL : 0 < L) (hb : 0 < b) (hee : 0 < ee) (hW : 0 < W) :
    ee / L * (b * W ^ 2 / 2 - b * (L - W) ^ 2 / 2) + ee * b * L / 2 = ee * b * W := by
  field_simp
  ring

end SurfaceFieldsAndBackGateInfluence
